import Mathlib

/-!
# Degenerate electron gas: resonance fractions and the plasmon's share of the sum rule

A uniform electron gas at zero temperature responds linearly, with the dielectric function ε(k,ω) of the random phase approximation. An electron of mass m can take up the momentum ħk or −ħk. In the first theorem, u is the component of its velocity along k, q = ħk/(2m), and z = ω/k.

The second theorem concerns the plasmon's share of the sum rule ∫₀^∞ ω Im(−1/ε) dω = πωp²/2, where ωp is the plasma frequency. At small k the plasmon frequency ω_k is taken as ω_k² = ωp² + Bk², with B the mean square electron speed, and the share as (ω_k/ωp)⁴/(1 + 2Bk²/ω_k²). There X = k² and b = B/ωp².
-/

open Real

namespace DegenerateElectronGasResonanceFractionsAnd

/-- The resonance fractions of an electron for taking up ħk and −ħk, 1/(ω/k − u − q) and 1/(ω/k − u + q), differ by 2q/((ω/k − u)² − q²), provided no denominator is zero. -/
theorem resonance_fractions_difference (u q z : ℝ) (hq : 0 < q) (hz : 0 < z) (hne : z - u - q ≠ 0) (hne1 : z - u + q ≠ 0)
    (hne2 : (z - u) ^ 2 - q ^ 2 ≠ 0) :
    1 / (z - u - q) - 1 / (z - u + q) = 2 * q / ((z - u) ^ 2 - q ^ 2) := by
  field_simp
  ring

/-- The small-k expression for the plasmon's share of the sum rule has zero derivative with respect to k² at k = 0. -/
theorem plasmon_share_deriv_zero_at_k_zero (b : ℝ) (hb : 0 < b) (hne : 1 + 2 * b * 0 / (1 + b * 0) ≠ 0) (hne1 : 1 + b * 0 ≠ 0) :
    deriv (fun X ↦ (1 + b * X) ^ 2 / (1 + 2 * b * X / (1 + b * X))) 0 = 0 := by
  have hder : HasDerivAt (fun X ↦ (1 + b * X) ^ 2 / (1 + 2 * b * X / (1 + b * X))) _ 0 :=
    ((((hasDerivAt_id' _).const_mul b).const_add 1).fun_pow 2).fun_div ((((hasDerivAt_id' _).const_mul (2 * b)).fun_div (((hasDerivAt_id' _).const_mul b).const_add 1) (by positivity)).const_add 1) (by positivity)
  rw [hder.deriv]
  ring

end DegenerateElectronGasResonanceFractionsAnd
